import Mathlib

/-!
# Rate control from step reversibilities and the decomposition of C₂F₆ in N₂

A linear sequence of reaction steps, first order in each intermediate, runs forward in a steady state at constant temperature. A step's reversibility is its reverse rate divided by its forward rate. For a chosen step, w is its reversibility, u the product of all earlier reversibilities and t the product of all later ones. A step's degree of rate control is ∂ln r/∂ln k, with r the overall net rate and k the step's forward rate constant, at fixed equilibrium constants, end amounts and constants of other steps.

The example is C₂F₆ + N₂ ⇌ C₂F₆* + N₂, then C₂F₆* ⇌ 2 CF₃. The concentrations are mm (N₂), ca (C₂F₆), cp (CF₃) and astar (energized C₂F₆*). Step 1 has the reverse rate constant kx and the equilibrium constant Kx; step 2 has the forward and reverse rate constants kd and kq and the net rate rl.
-/

open Real

namespace RateControlFromStepReversibilitiesAnd

/-- The product u of the earlier reversibilities minus the chosen step's degree of rate control, u(1 − w)/(1 − uwt), equals uw(1 − ut)/(1 − uwt). -/
theorem earlier_reversibility_product_sub_rate_control (u w t : ℝ) (hu : 0 < u) (hw : 0 < w) (ht : 0 < t) (hne : 1 - u * w * t ≠ 0) :
    u - u * (1 - w) / (1 - u * w * t) = u * w * (1 - u * t) / (1 - u * w * t) := by
  field_simp
  ring

/-- The product uw of the reversibilities up to and including the chosen step, minus the combined rate control of all later steps, uw(1 − t)/(1 − uwt), equals uwt(1 − uw)/(1 − uwt). -/
theorem reversibility_product_through_step_sub_later_control (u w t : ℝ) (hu : 0 < u) (hw : 0 < w) (ht : 0 < t) (hne : 1 - u * w * t ≠ 0) :
    u * w - u * w * (1 - t) / (1 - u * w * t) = u * w * t * (1 - u * w) / (1 - u * w * t) := by
  field_simp
  ring

/-- With the stated concentration of C₂F₆*, the net rate of activation by collisions with N₂ equals the net rate of dissociation into CF₃. -/
theorem activation_net_rate_eq_dissociation_net_rate (kx Kx kd kq mm ca cp astar rl : ℝ) (hkx : 0 < kx) (hKx : 0 < Kx) (hkd : 0 < kd)
    (hkq : 0 < kq) (hmm : 0 < mm) (hca : 0 < ca) (hcp : 0 < cp)
    (eastar : astar = (kx * Kx * mm * ca + kq * cp ^ 2) / (kx * mm + kd))
    (erl : rl = kd * astar - kq * cp ^ 2) :
    kx * Kx * mm * ca - kx * mm * astar = rl := by
  subst erl eastar
  field_simp
  ring

/-- With the same concentration of C₂F₆*, the net dissociation rate is the product of an effective rate constant that depends on the N₂ concentration, the C₂F₆ concentration, and one minus the overall reversibility. -/
theorem net_dissociation_rate_eq_falloff_form (kx Kx kd kq mm ca cp astar rl : ℝ) (hkx : 0 < kx) (hKx : 0 < Kx) (hkd : 0 < kd)
    (hkq : 0 < kq) (hmm : 0 < mm) (hca : 0 < ca) (hcp : 0 < cp)
    (eastar : astar = (kx * Kx * mm * ca + kq * cp ^ 2) / (kx * mm + kd))
    (erl : rl = kd * astar - kq * cp ^ 2) :
    rl = Kx * kd * kx * mm / (kx * mm + kd) * ca * (1 - kq * cp ^ 2 / (kd * Kx * ca)) := by
  subst erl eastar
  field_simp
  ring

end RateControlFromStepReversibilitiesAnd
